import Mathlib

/-!
# Transmission and absorption of a thin metal film between transparent media

Light of angular frequency ω passes at normal incidence from a transparent medium of refractive index p, through a metal film, into one of index q; all are nonmagnetic. The film's thickness d is far below the wavelengths and skin depth, so it acts as a sheet of conductance Gₛ, with Z₀Gₛ = a + ib and Z₀ = 1/(ε₀c). With Δ = (p + q + a)² + b², the boundary conditions give reflected, transmitted and absorbed power fractions R = ((p − q − a)² + b²)/Δ, T = 4pq/Δ and A = 4pa/Δ.

The bare interface transmits T₀ = 4x/(1 + x)², written fb, where x = q/p. For a Drude film with plasma frequency ωₚ and scattering time τ, W = ωτ and g = d/d₀, with d₀ = (p + q)c/(ωₚ²τ). Its relative transmission is f = T/T₀ = (1 + W²)/((1 + g)² + W²).
-/

open Real

namespace TransmissionAndAbsorptionOfAThin

/-- The sheet's reflected, transmitted and absorbed power fractions satisfy 1 − R − T = A. -/
theorem one_sub_reflected_sub_transmitted_eq_absorbed (p q a b : ℝ) (hp : 0 < p) (hq : 0 < q) (ha : 0 < a) (hne : (p + q + a) ^ 2 + b ^ 2 ≠ 0) :
    1 - ((p - q - a) ^ 2 + b ^ 2) / ((p + q + a) ^ 2 + b ^ 2) - 4 * p * q / ((p + q + a) ^ 2 + b ^ 2) = 4 * p * a / ((p + q + a) ^ 2 + b ^ 2) := by
  field_simp
  ring

/-- The bare interface's transmission 4x/(1 + x)² is unchanged when the index ratio x is replaced by 1/x. -/
theorem bare_transmission_invariant_under_index_ratio_inversion (x fb : ℝ) (hx : 0 < x) (efb : fb = 4 * x / (1 + x) ^ 2) :
    4 * (1 / x) / (1 + 1 / x) ^ 2 = fb := by
  subst efb
  field_simp
  ring

/-- For a Drude sheet, the relative transmission f = T/T₀ satisfies 1/f − 1 = g(2 + g)/(1 + W²). -/
theorem inverse_relative_transmission_sub_one (g W f : ℝ) (hg : 0 < g) (hW : 0 < W) (ef : f = (1 + W ^ 2) / ((1 + g) ^ 2 + W ^ 2)) :
    1 / f - 1 = g * (2 + g) / (1 + W ^ 2) := by
  subst ef
  field_simp
  ring

/-- At W = 0, the Drude sheet's expression for T/T₀ equals 1/(1 + g)². -/
theorem relative_transmission_at_zero_frequency (g : ℝ) (hg : 0 < g) (hne : (1 + g) ^ 2 + 0 ^ 2 ≠ 0) :
    (1 + 0 ^ 2) / ((1 + g) ^ 2 + 0 ^ 2) = 1 / (1 + g) ^ 2 := by
  ring

end TransmissionAndAbsorptionOfAThin
